import Mathlib

/-!
# Variational free energy of a hydrogen atom in a quartic potential

A hydrogen atom of mass Ms moves along one coordinate x in the potential kx²/2 + gs·x⁴, with gs > 0. It is in thermal equilibrium; tt is Boltzmann's constant times temperature and hb is ħ. A harmonic trial oscillator centred at the origin, with angular frequency Ws, has free energy F₀ = tt·ln(2 sinh(hb·Ws/(2·tt))) and mean square displacement ss = hb/(2·Ms·Ws·tanh(hb·Ws/(2·tt))). The Gibbs–Bogoliubov inequality bounds the atom's free energy from above by Φ = F₀ + (k − Ms·Ws²)·ss/2 + 3·gs·ss². At zero temperature, F₀ = hb·Ws/2 and Ws = hb/(2·Ms·ss). These expressions are taken as given. For a double well, the spring constant k is negative and Ks = −k is its magnitude. All variables in the theorems are positive.
-/

open Real

namespace VariationalFreeEnergyOfAHydrogen

/-- The derivative of the trial oscillator's free energy F₀ with respect to its frequency Ws equals Ms·Ws times its thermal mean square displacement, hb/(2·Ms·Ws·tanh(hb·Ws/(2·tt))). -/
theorem trial_free_energy_frequency_derivative (Ms Ws hb tt : ℝ) (hMs : 0 < Ms) (hWs : 0 < Ws) (hhb : 0 < hb) (htt : 0 < tt) :
    deriv (fun Ws ↦ tt * log (2 * sinh (hb * Ws / (2 * tt)))) Ws = Ms * Ws * hb / (2 * Ms * Ws * tanh (hb * Ws / (2 * tt))) := by
  have hder : HasDerivAt (fun Ws ↦ tt * log (2 * sinh (hb * Ws / (2 * tt)))) _ Ws :=
    (((((hasDerivAt_id' _).const_mul hb).div_const (2 * tt)).sinh.const_mul 2).log (by positivity)).const_mul tt
  rw [hder.deriv]
  rw [Real.tanh_eq_sinh_div_cosh]
  field_simp

/-- At the frequency Ws = hb/(2·Ms·ss), the trial oscillator's zero-point energy hb·Ws/2 minus its mean potential energy Ms·Ws²·ss/2 equals hb²/(8·Ms·ss). -/
theorem zero_point_minus_trial_potential_energy (Ms hb ss : ℝ) (hMs : 0 < Ms) (hhb : 0 < hb) (hss : 0 < ss) :
    hb * (hb / (2 * Ms * ss)) / 2 - Ms * (hb / (2 * Ms * ss)) ^ 2 * ss / 2 = hb ^ 2 / (8 * Ms * ss) := by
  field_simp
  ring

/-- For a double well with k = −Ks, the terms k·ss/2 + 3·gs·ss² of the bound Φ take the value −Ks²/(48·gs) at the mean square displacement ss = Ks/(12·gs). -/
theorem double_well_potential_terms_at_given_spread (gs Ks : ℝ) (hgs : 0 < gs) (hKs : 0 < Ks) :
    (-Ks) * (Ks / (12 * gs)) / 2 + 3 * gs * (Ks / (12 * gs)) ^ 2 = (-Ks ^ 2) / (48 * gs) := by
  field_simp
  ring

end VariationalFreeEnergyOfAHydrogen
